import Mathlib

/-!
# Wigner bound and the upper limit on the effective range: algebraic identities

A nonrelativistic particle of mass m and wave number k scatters in the s wave from a real, local, energy-independent central potential that vanishes beyond the radius Rs. The following relations are taken as given. The phase shift δ obeys dδ/dk = b + 2I, where b = −Rs + sin(2k·Rs + 2δ)/(2k) is the Wigner bound. I is the integral of u² from 0 to Rs, with the reduced radial wave function u normalised to sin(kr + δ) outside. For nonzero scattering length a, the effective range is at most rmaxs = 2(Rs − Rs²/a + Rs³/(3a²)). For a flat well of radius Rs and depth ħ²Kw²/(2m), qs = √(Kw² + k²) is the interior wave number, and Ds abbreviates k² sin²(qs·Rs) + qs² cos²(qs·Rs).
-/

open Real

namespace WignerBoundAndTheUpperLimit

/-- For positive radius Rs and positive scattering length a, the upper limit rmaxs on the effective range equals Rs/2 + (2Rs/3)(Rs/a − 3/2)². -/
theorem effective_range_limit_completed_square (Rs a rmaxs : ℝ) (hRs : 0 < Rs) (ha : 0 < a)
    (ermaxs : rmaxs = 2 * (Rs - Rs ^ 2 / a + Rs ^ 3 / (3 * a ^ 2))) :
    rmaxs = Rs / 2 + 2 * Rs / 3 * (Rs / a - 3 / 2) ^ 2 := by
  subst ermaxs
  ring

/-- For positive radius Rs and positive scattering length a, the upper limit rmaxs on the effective range equals (2a/3)[1 − (1 − Rs/a)³]. -/
theorem effective_range_limit_cubic_form (Rs a rmaxs : ℝ) (hRs : 0 < Rs) (ha : 0 < a)
    (ermaxs : rmaxs = 2 * (Rs - Rs ^ 2 / a + Rs ^ 3 / (3 * a ^ 2))) :
    rmaxs = 2 * a / 3 * (1 - (1 - Rs / a) ^ 3) := by
  subst ermaxs
  field_simp
  ring

/-- When the scattering length equals the radius Rs, as for an impenetrable sphere, the expression for the upper limit on the effective range equals 2Rs/3. -/
theorem effective_range_limit_at_scattering_length_eq_radius (Rs : ℝ) (hRs : 0 < Rs) :
    2 * (Rs - Rs ^ 2 / Rs + Rs ^ 3 / (3 * Rs ^ 2)) = 2 * Rs / 3 := by
  field_simp
  ring

/-- For the flat well, the closed form of the Wigner bound b and that of the margin 2I add up to the closed form of the slope dδ/dk. The term −Rs common to b and dδ/dk is omitted from both sides. -/
theorem flat_well_wigner_bound_add_margin_eq_phase_slope (k Rs Kw qs Ds : ℝ) (hk : 0 < k) (hRs : 0 < Rs) (hKw : 0 < Kw) (hne : 2 * Ds ≠ 0)
    (hne1 : Ds ≠ 0) (eqs : qs = √(Kw ^ 2 + k ^ 2))
    (eDs : Ds = k ^ 2 * (sin (qs * Rs)) ^ 2 + qs ^ 2 * (cos (qs * Rs)) ^ 2) :
    qs * sin (2 * qs * Rs) / (2 * Ds) + k ^ 2 * (Rs - sin (2 * qs * Rs) / (2 * qs)) / Ds = (k ^ 2 * Rs + Kw ^ 2 * sin (2 * qs * Rs) / (2 * qs)) / Ds := by
  subst eDs eqs
  field_simp
  rw [Real.sq_sqrt (by positivity)]
  ring

end WignerBoundAndTheUpperLimit
